import Mathlib

/-!
# Power split and two-photon dip visibility of a directional coupler

A lossless directional coupler joins two waveguides. Ts is the fraction of the power that stays in its waveguide, Rs the fraction that crosses to the other one, and q = Ts/Rs their ratio. The split is taken as constant over the photon spectra.

One photon enters each input. For identical photons, the probability of a coincidence, one photon in each output, is (Ts − Rs)² at zero delay. It is Ts² + Rs² at a delay where the wave packets do not overlap. The dip visibility is one minus the ratio of the first probability to the second.

The variable y = ln q is the natural logarithm of the power ratio, so the crossing fraction as a function of y is 1/(1 + exp y).
-/

open Real

namespace PowerSplitAndTwoPhotonDip

/-- For identical photons, one minus the ratio of the coincidence probability at zero delay to that without overlap equals 2·Rs·Ts/(Rs² + Ts²). -/
theorem dip_visibility_of_identical_photons (q Rs Ts : ℝ) (hq : 0 < q) (eRs : Rs = 1 / (1 + q)) (eTs : Ts = q / (1 + q)) :
    1 - (Ts - Rs) ^ 2 / (Ts ^ 2 + Rs ^ 2) = 2 * Rs * Ts / (Rs ^ 2 + Ts ^ 2) := by
  subst eTs eRs
  field_simp
  ring

/-- For y > 0, where more power stays than crosses, the derivative of the crossing fraction 1/(1 + exp y) with respect to y is −exp y/(1 + exp y)². -/
theorem deriv_crossing_fraction_wrt_log_ratio (y : ℝ) (hy : 0 < y) :
    deriv (fun y ↦ 1 / (1 + exp y)) y = (-exp y) / (1 + exp y) ^ 2 := by
  have hder : HasDerivAt (fun y ↦ 1 / (1 + exp y)) _ y :=
    (hasDerivAt_const _ 1).fun_div ((hasDerivAt_id' _).exp.const_add 1) (by positivity)
  rw [hder.deriv]
  ring

end PowerSplitAndTwoPhotonDip
